import Mathlib

/-!
# Clearing time of nickel oxide under an acid flux: diffusion and surface reaction in series

An acid flux clears nickel oxide of thickness hs and molar volume Vs, using nas activator molecules per formula unit. Activator diffuses (coefficient Ds) from bulk concentration cbs across a stagnant layer of thickness dl and reacts at the surface with first-order rate constant ks. The steady profile at distance x from the oxide is c(x) = cbs·(1 − fs·(1 − x/dl)), where fs = ks·dl/(Ds + ks·dl) is diffusion's share of the resistance 1/ks + dl/Ds. Js is the activator supply per area and time; ts = nas·hs/(Vs·cbs)·(1/ks + dl/Ds) is the clearing time; lam, md and sd are positive scaling factors.

At temperature Ts, Arrhenius laws and Stokes–Einstein diffusion give clearing time tTs, with diffusion share fTs. Rs is the gas constant, Eks and Ens the activation energies of reaction and viscosity, A1 and A2 constant prefactors of the reaction and diffusion terms.
-/

open Real

namespace ClearingTimeOfNickelOxideUnder

/-- At the outer edge of the stagnant layer, x = dl, the steady profile equals the bulk concentration cbs. -/
theorem profile_equals_bulk_at_outer_edge (dl Ds ks cbs : ℝ) (hdl : 0 < dl) (hDs : 0 < Ds) (hks : 0 < ks) (hcbs : 0 < cbs) :
    cbs * (1 - ks * dl / (Ds + ks * dl) * (1 - dl / dl)) = cbs := by
  field_simp
  ring

/-- At the oxide surface, x = 0, the steady profile equals (1 − fs)·cbs. -/
theorem surface_concentration_depleted_by_diffusion_share (dl Ds ks cbs fs : ℝ) (hdl : 0 < dl) (hDs : 0 < Ds) (hks : 0 < ks) (hcbs : 0 < cbs)
    (efs : fs = ks * dl / (Ds + ks * dl)) :
    cbs * (1 - ks * dl / (Ds + ks * dl) * (1 - 0 / dl)) = (1 - fs) * cbs := by
  subst efs
  ring

/-- For the steady profile, the diffusive supply Ds·dc/dx at the oxide surface equals the consumption ks·c(0). -/
theorem surface_supply_equals_consumption (dl Ds ks cbs : ℝ) (hdl : 0 < dl) (hDs : 0 < Ds) (hks : 0 < ks) (hcbs : 0 < cbs) :
    Ds * deriv (fun x ↦ cbs * (1 - ks * dl / (Ds + ks * dl) * (1 - x / dl))) 0 = ks * (cbs * (1 - ks * dl / (Ds + ks * dl) * (1 - 0 / dl))) := by
  have hder : HasDerivAt (fun x ↦ cbs * (1 - ks * dl / (Ds + ks * dl) * (1 - x / dl))) _ 0 :=
    (((((hasDerivAt_id' _).div_const dl).const_sub 1).const_mul (ks * dl / (Ds + ks * dl))).const_sub 1).const_mul cbs
  rw [hder.deriv]
  field_simp
  ring

/-- For the steady profile, the diffusive supply Ds·dc/dx toward the oxide has the same value Js = cbs/(1/ks + dl/Ds) at every x > 0. -/
theorem diffusive_supply_has_series_resistance_form (x dl Ds ks cbs Js : ℝ) (hx : 0 < x) (hdl : 0 < dl) (hDs : 0 < Ds) (hks : 0 < ks)
    (hcbs : 0 < cbs) (eJs : Js = cbs / (1 / ks + dl / Ds)) :
    Ds * deriv (fun x ↦ cbs * (1 - ks * dl / (Ds + ks * dl) * (1 - x / dl))) x = Js := by
  subst eJs
  have hder : HasDerivAt (fun x ↦ cbs * (1 - ks * dl / (Ds + ks * dl) * (1 - x / dl))) _ x :=
    (((((hasDerivAt_id' _).div_const dl).const_sub 1).const_mul (ks * dl / (Ds + ks * dl))).const_sub 1).const_mul cbs
  rw [hder.deriv]
  field_simp

/-- The logarithmic sensitivity of the clearing time to the thickness of the stagnant layer, (dl/ts)·∂ts/∂dl, equals fs. -/
theorem log_sensitivity_to_layer_thickness (dl Ds ks cbs nas Vs hs fs ts : ℝ) (hdl : 0 < dl) (hDs : 0 < Ds) (hks : 0 < ks)
    (hcbs : 0 < cbs) (hnas : 0 < nas) (hVs : 0 < Vs) (hhs : 0 < hs)
    (efs : fs = ks * dl / (Ds + ks * dl))
    (ets : ts = nas * hs / (Vs * cbs) * (1 / ks + dl / Ds)) :
    dl * deriv (fun dl ↦ nas * hs / (Vs * cbs) * (1 / ks + dl / Ds)) dl / ts = fs := by
  subst ets efs
  have hder : HasDerivAt (fun dl ↦ nas * hs / (Vs * cbs) * (1 / ks + dl / Ds)) _ dl :=
    (((hasDerivAt_id' _).div_const Ds).const_add (1 / ks)).const_mul (nas * hs / (Vs * cbs))
  rw [hder.deriv]
  field_simp

/-- The logarithmic sensitivity of the clearing time to the rate constant, (ks/ts)·∂ts/∂ks, equals −(1 − fs). -/
theorem log_sensitivity_to_rate_constant (dl Ds ks cbs nas Vs hs fs ts : ℝ) (hdl : 0 < dl) (hDs : 0 < Ds) (hks : 0 < ks)
    (hcbs : 0 < cbs) (hnas : 0 < nas) (hVs : 0 < Vs) (hhs : 0 < hs)
    (efs : fs = ks * dl / (Ds + ks * dl))
    (ets : ts = nas * hs / (Vs * cbs) * (1 / ks + dl / Ds)) :
    ks * deriv (fun ks ↦ nas * hs / (Vs * cbs) * (1 / ks + dl / Ds)) ks / ts = -(1 - fs) := by
  subst ets efs
  have hder : HasDerivAt (fun ks ↦ nas * hs / (Vs * cbs) * (1 / ks + dl / Ds)) _ ks :=
    (((hasDerivAt_const _ 1).fun_div (hasDerivAt_id' _) (by positivity)).add_const (dl / Ds)).const_mul (nas * hs / (Vs * cbs))
  rw [hder.deriv]
  field_simp
  ring

/-- Halving the diffusion coefficient, with the other parameters fixed, multiplies the clearing time by 1 + fs, where fs is taken before the change. -/
theorem time_ratio_for_halved_diffusion_coefficient (dl Ds ks cbs nas Vs hs fs ts : ℝ) (hdl : 0 < dl) (hDs : 0 < Ds) (hks : 0 < ks)
    (hcbs : 0 < cbs) (hnas : 0 < nas) (hVs : 0 < Vs) (hhs : 0 < hs)
    (efs : fs = ks * dl / (Ds + ks * dl))
    (ets : ts = nas * hs / (Vs * cbs) * (1 / ks + dl / Ds)) :
    nas * hs / (Vs * cbs) * (1 / ks + dl / (Ds / 2)) / ts = 1 + fs := by
  subst ets efs
  field_simp
  ring

/-- Halving the thickness of the stagnant layer, with the other parameters fixed, multiplies the clearing time by 1 − fs/2, where fs is taken before the change. -/
theorem time_ratio_for_halved_layer (dl Ds ks cbs nas Vs hs fs ts : ℝ) (hdl : 0 < dl) (hDs : 0 < Ds) (hks : 0 < ks)
    (hcbs : 0 < cbs) (hnas : 0 < nas) (hVs : 0 < Vs) (hhs : 0 < hs)
    (efs : fs = ks * dl / (Ds + ks * dl))
    (ets : ts = nas * hs / (Vs * cbs) * (1 / ks + dl / Ds)) :
    nas * hs / (Vs * cbs) * (1 / ks + dl / 2 / Ds) / ts = 1 - fs / 2 := by
  subst ets efs
  field_simp
  ring

/-- Doubling the rate constant, with the other parameters fixed, multiplies the clearing time by (1 + fs)/2, where fs is taken before the change. -/
theorem time_ratio_for_doubled_rate_constant (dl Ds ks cbs nas Vs hs fs ts : ℝ) (hdl : 0 < dl) (hDs : 0 < Ds) (hks : 0 < ks)
    (hcbs : 0 < cbs) (hnas : 0 < nas) (hVs : 0 < Vs) (hhs : 0 < hs)
    (efs : fs = ks * dl / (Ds + ks * dl))
    (ets : ts = nas * hs / (Vs * cbs) * (1 / ks + dl / Ds)) :
    nas * hs / (Vs * cbs) * (1 / (2 * ks) + dl / Ds) / ts = (1 + fs) / 2 := by
  subst ets efs
  field_simp
  ring

/-- Multiplying the rate constant by lam and dividing the diffusion coefficient by md multiplies the clearing time by (1 − fs)/lam + fs·md, where fs is taken before the change. -/
theorem time_ratio_for_scaled_reaction_and_diffusion (dl Ds ks cbs nas Vs hs md lam fs ts : ℝ) (hdl : 0 < dl) (hDs : 0 < Ds) (hks : 0 < ks)
    (hcbs : 0 < cbs) (hnas : 0 < nas) (hVs : 0 < Vs) (hhs : 0 < hs) (hmd : 0 < md)
    (hlam : 0 < lam) (efs : fs = ks * dl / (Ds + ks * dl))
    (ets : ts = nas * hs / (Vs * cbs) * (1 / ks + dl / Ds)) :
    nas * hs / (Vs * cbs) * (1 / (lam * ks) + dl / (Ds / md)) / ts = (1 - fs) / lam + fs * md := by
  subst ets efs
  field_simp
  ring

/-- For the clearing time tTs = A1·exp(Eks/(Rs·Ts)) + A2·exp(Ens/(Rs·Ts))/Ts, the apparent activation energy −Rs·Ts²·d(ln tTs)/dTs equals (1 − fTs)·Eks + fTs·(Ens + Rs·Ts). Here fTs is the second term's share of tTs. -/
theorem apparent_activation_energy_is_weighted_mean (Ts Eks Ens A1 A2 Rs tTs fTs : ℝ) (hTs : 0 < Ts) (hEks : 0 < Eks) (hEns : 0 < Ens)
    (hA1 : 0 < A1) (hA2 : 0 < A2) (hRs : 0 < Rs)
    (etTs : tTs = A1 * exp (Eks / (Rs * Ts)) + A2 * exp (Ens / (Rs * Ts)) / Ts)
    (efTs : fTs = A2 * exp (Ens / (Rs * Ts)) / (Ts * tTs)) :
    (-Rs) * Ts ^ 2 * deriv (fun Ts ↦ log (A1 * exp (Eks / (Rs * Ts)) + A2 * exp (Ens / (Rs * Ts)) / Ts)) Ts = (1 - fTs) * Eks + fTs * (Ens + Rs * Ts) := by
  subst efTs etTs
  have hder : HasDerivAt (fun Ts ↦ log (A1 * exp (Eks / (Rs * Ts)) + A2 * exp (Ens / (Rs * Ts)) / Ts)) _ Ts :=
    ((((hasDerivAt_const _ Eks).fun_div ((hasDerivAt_id' _).const_mul Rs) (by positivity)).exp.const_mul A1).fun_add ((((hasDerivAt_const _ Ens).fun_div ((hasDerivAt_id' _).const_mul Rs) (by positivity)).exp.const_mul A2).fun_div (hasDerivAt_id' _) (by positivity))).log (by positivity)
  rw [hder.deriv]
  field_simp
  ring

/-- Thinning the flux so that the bulk concentration is divided by sd and the diffusion coefficient is multiplied by md, with the other parameters fixed, multiplies the clearing time by sd·(1 − fs + fs/md). Here fs is taken before the change. -/
theorem time_ratio_for_thinned_flux (dl Ds ks cbs nas Vs hs sd md fs ts : ℝ) (hdl : 0 < dl) (hDs : 0 < Ds) (hks : 0 < ks)
    (hcbs : 0 < cbs) (hnas : 0 < nas) (hVs : 0 < Vs) (hhs : 0 < hs) (hsd : 0 < sd)
    (hmd : 0 < md) (efs : fs = ks * dl / (Ds + ks * dl))
    (ets : ts = nas * hs / (Vs * cbs) * (1 / ks + dl / Ds)) :
    nas * hs / (Vs * (cbs / sd)) * (1 / ks + dl / (md * Ds)) / ts = sd * (1 - fs + fs / md) := by
  subst ets efs
  field_simp
  ring

end ClearingTimeOfNickelOxideUnder
